import Mathlib

/-!
# Sublimation enthalpies of As₂ and As₄ from vapour pressure slopes

Pure solid arsenic is in equilibrium with an ideal vapour of As₂ and As₄. Here u = 1/T is the inverse temperature and Rg the gas constant. The enthalpies E2 and E4 of forming one mole of As₂ and As₄ from the solid are assumed constant, so the partial pressures are q2 = A2·exp(−E2·u/Rg) and q4 = A4·exp(−E4·u/Rg), with constant prefactors A2 and A4. The ratio q = q2/q4 gives the As₂ mole fraction q/(1 + q).

For the Gibbs–Helmholtz relation, the sublimation enthalpy may vary: ΔH = H0 + Cp·(T − Tr) and ΔS = S0 + Cp·ln(T/Tr). H0 and S0 are the sublimation enthalpy and entropy at the reference temperature Tr, and Cp is the constant heat capacity change.

With a thermometer offset th, T is the indicated temperature and T + th the true one. All these quantities are taken positive.
-/

open Real

namespace SublimationEnthalpiesOfAsAndAs

/-- For a constant heat capacity change, the derivative of ΔG/T = ΔH/T − ΔS with respect to 1/T equals the sublimation enthalpy ΔH = H0 + Cp·(T − Tr). -/
theorem gibbs_helmholtz_for_constant_heat_capacity_change (u H0 Cp Tr S0 : ℝ) (hu : 0 < u) (hH0 : 0 < H0) (hCp : 0 < Cp) (hTr : 0 < Tr)
    (hS0 : 0 < S0) :
    deriv (fun u ↦ (H0 + Cp * (1 / u - Tr)) * u - (S0 + Cp * log (1 / (u * Tr)))) u = H0 + Cp * (1 / u - Tr) := by
  have hder : HasDerivAt (fun u ↦ (H0 + Cp * (1 / u - Tr)) * u - (S0 + Cp * log (1 / (u * Tr)))) _ u :=
    ((((((hasDerivAt_const _ 1).fun_div (hasDerivAt_id' _) (by positivity)).sub_const Tr).const_mul Cp).const_add H0).fun_mul (hasDerivAt_id' _)).fun_sub (((((hasDerivAt_const _ 1).fun_div ((hasDerivAt_id' _).mul_const Tr) (by positivity)).log (by positivity)).const_mul Cp).const_add S0)
  rw [hder.deriv]
  field_simp
  ring

/-- The apparent sublimation enthalpy, −Rg times the derivative of the logarithm of the total pressure with respect to 1/T, is the mean of E4 and E2 weighted by the mole fractions of As₄ and As₂ in the vapour. -/
theorem apparent_enthalpy_is_mole_fraction_weighted_mean (u Rg A4 A2 E4 E2 q2 q4 : ℝ) (hu : 0 < u) (hRg : 0 < Rg) (hA4 : 0 < A4) (hA2 : 0 < A2)
    (hE4 : 0 < E4) (hE2 : 0 < E2) (eq2 : q2 = A2 * exp ((-E2) * u / Rg))
    (eq4 : q4 = A4 * exp ((-E4) * u / Rg)) :
    (-Rg) * deriv (fun u ↦ log (A4 * exp ((-E4) * u / Rg) + A2 * exp ((-E2) * u / Rg))) u = (q4 * E4 + q2 * E2) / (q4 + q2) := by
  subst eq4 eq2
  have hder : HasDerivAt (fun u ↦ log (A4 * exp ((-E4) * u / Rg) + A2 * exp ((-E2) * u / Rg))) _ u :=
    (((((hasDerivAt_id' _).const_mul (-E4)).div_const Rg).exp.const_mul A4).fun_add ((((hasDerivAt_id' _).const_mul (-E2)).div_const Rg).exp.const_mul A2)).log (by positivity)
  rw [hder.deriv]
  field_simp
  ring

/-- The derivative of the logarithm of the As₂ to As₄ pressure ratio with respect to 1/T, multiplied by −Rg, equals the enthalpy difference E2 − E4. -/
theorem pressure_ratio_slope_gives_enthalpy_difference (u Rg A4 A2 E4 E2 : ℝ) (hu : 0 < u) (hRg : 0 < Rg) (hA4 : 0 < A4) (hA2 : 0 < A2)
    (hE4 : 0 < E4) (hE2 : 0 < E2) :
    (-Rg) * deriv (fun u ↦ log (A2 * exp ((-E2) * u / Rg) / (A4 * exp ((-E4) * u / Rg)))) u = E2 - E4 := by
  have hder : HasDerivAt (fun u ↦ log (A2 * exp ((-E2) * u / Rg) / (A4 * exp ((-E4) * u / Rg)))) _ u :=
    (((((hasDerivAt_id' _).const_mul (-E2)).div_const Rg).exp.const_mul A2).fun_div ((((hasDerivAt_id' _).const_mul (-E4)).div_const Rg).exp.const_mul A4) (by positivity)).log (by positivity)
  rw [hder.deriv]
  field_simp
  ring

/-- The pressure ratio q times the derivative of the As₂ mole fraction q/(1 + q) with respect to q equals the product of the As₂ and As₄ mole fractions. -/
theorem mole_fraction_sensitivity_to_relative_ratio_change (q : ℝ) (hq : 0 < q) :
    q * deriv (fun q ↦ q / (1 + q)) q = q / (1 + q) * (1 - q / (1 + q)) := by
  have hder : HasDerivAt (fun q ↦ q / (1 + q)) _ q :=
    (hasDerivAt_id' _).fun_div ((hasDerivAt_id' _).const_add 1) (by positivity)
  rw [hder.deriv]
  field_simp

/-- For a constant positive thermometer offset th, the derivative of the true inverse temperature u/(1 + th·u) = 1/(T + th) with respect to the indicated inverse temperature u is 1/(1 + th·u)². -/
theorem derivative_of_true_by_indicated_inverse_temperature (u th : ℝ) (hu : 0 < u) (hth : 0 < th) :
    deriv (fun u ↦ u / (1 + th * u)) u = 1 / (1 + th * u) ^ 2 := by
  have hder : HasDerivAt (fun u ↦ u / (1 + th * u)) _ u :=
    (hasDerivAt_id' _).fun_div (((hasDerivAt_id' _).const_mul th).const_add 1) (by positivity)
  rw [hder.deriv]
  ring

end SublimationEnthalpiesOfAsAndAs
